import Mathlib

/-!
# Steady state and relaxation frequency of a single-mode semiconductor laser

A single-mode semiconductor laser runs above threshold with uniform carrier density N and photon density S0s (photons per mode volume). Spontaneous emission into the mode is neglected. Carriers recombine outside the mode at the rate Bs·N² per volume. The gain per length is 1/(Gs·vs·ts) + gas·(N − Nts) + gbs·(N − Nts)², independent of the photon density.

Nts is the carrier density at threshold, Gs the confinement factor, vs the group velocity and ts the photon lifetime. gas is the derivative of the gain with respect to N at Nts, and gbs is half the second derivative. Js is the current, Jth the threshold current, and cs the carriers supplied per volume and time per unit current. ws is the angular relaxation frequency, with ws² = vs·gas·S0s/ts. 1/tn is the derivative of the recombination rate with respect to N at Nts. The damping rate is 1/tn + ws²·ts.
-/

open Real

namespace SteadyStateAndRelaxationFrequencyOf

/-- At the threshold carrier density and the photon density Gs·ts·cs·(Js − Jth), recombination and stimulated emission together remove carriers at the rate at which the current supplies them. -/
theorem carrier_balance_at_threshold_density (Nts Gs vs gas gbs ts cs Bs Js Jth S0s : ℝ) (hNts : 0 < Nts) (hGs : 0 < Gs)
    (hvs : 0 < vs) (hgas : 0 < gas) (hgbs : 0 < gbs) (hts : 0 < ts) (hcs : 0 < cs)
    (hBs : 0 < Bs) (hJs : 0 < Js) (eJth : Jth = Bs * Nts ^ 2 / cs)
    (eS0s : S0s = Gs * ts * cs * (Js - Jth)) :
    Bs * Nts ^ 2 + vs * (1 / (Gs * vs * ts) + gas * (Nts - Nts) + gbs * (Nts - Nts) ^ 2) * S0s = cs * Js := by
  subst eS0s eJth
  field_simp
  ring

/-- The squared angular relaxation frequency, vs·gas·S0s/ts, equals cs·Gs·vs·gas times the current above threshold. -/
theorem relaxation_frequency_sq_eq_current_above_threshold (Nts Gs vs gas ts cs Bs Js Jth S0s : ℝ) (hNts : 0 < Nts) (hGs : 0 < Gs) (hvs : 0 < vs)
    (hgas : 0 < gas) (hts : 0 < ts) (hcs : 0 < cs) (hBs : 0 < Bs) (hJs : 0 < Js)
    (eJth : Jth = Bs * Nts ^ 2 / cs) (eS0s : S0s = Gs * ts * cs * (Js - Jth)) :
    vs * gas * S0s / ts = cs * Gs * vs * gas * (Js - Jth) := by
  subst eS0s eJth
  field_simp

/-- The derivative of the steady photon density with respect to the current is Gs·ts·cs. -/
theorem deriv_steady_photon_density_wrt_current (Nts Gs ts cs Bs Js : ℝ) (hNts : 0 < Nts) (hGs : 0 < Gs) (hts : 0 < ts) (hcs : 0 < cs)
    (hBs : 0 < Bs) (hJs : 0 < Js) :
    deriv (fun Js ↦ Gs * ts * cs * (Js - Bs * Nts ^ 2 / cs)) Js = Gs * ts * cs := by
  have hder : HasDerivAt (fun Js ↦ Gs * ts * cs * (Js - Bs * Nts ^ 2 / cs)) _ Js :=
    ((hasDerivAt_id' _).sub_const (Bs * Nts ^ 2 / cs)).const_mul (Gs * ts * cs)
  rw [hder.deriv]
  ring

/-- The square of the damping rate divided by the angular relaxation frequency equals four times the ratio of photon lifetime to differential carrier lifetime, plus the square of 1/(ws·tn) − ws·ts. -/
theorem damping_rate_over_angular_frequency_sq_split (ts ws tn : ℝ) (hts : 0 < ts) (hws : 0 < ws) (htn : 0 < tn) :
    (1 / (ws * tn) + ws * ts) ^ 2 = 4 * ts / tn + (1 / (ws * tn) - ws * ts) ^ 2 := by
  field_simp
  ring

end SteadyStateAndRelaxationFrequencyOf
